import Mathlib

/-!
# Electron supply and Tafel slope for dark plating on an n-type semiconductor

In the dark, an n-type semiconductor cathode in depletion supplies conduction-band electrons to metal ions at its surface. The electrons drift and diffuse through a depletion layer of width W with diffusion coefficient D, here in a uniform field, and the reaction consumes them at the flux s·ns, where s is the reaction velocity.

x is the distance from the surface divided by W, ns the electron density at the surface, and prof the electron density at x. v is the band bending eV/(k_B T), and sr is the ratio sW/D.

For the current law, Epot is the electrode potential minus the flat-band potential, and vt is the thermal voltage k_B T/e. The cathodic current, divided by its constant prefactor, is exp(−Epot/vt). log is the natural logarithm.
-/

open Real

namespace ElectronSupplyAndTafelSlopeFor

/-- In a uniform field, the stated electron profile satisfies the drift–diffusion equation. Its flux towards the surface, in units of D/W, is sr · ns at every x, equal to the consumption by the reaction. -/
theorem electron_profile_satisfies_drift_diffusion (x v sr ns prof : ℝ) (hx : 0 < x) (hv : 0 < v) (hsr : 0 < sr) (hns : 0 < ns)
    (eprof : prof = ns * ((-sr) / v + (1 + sr / v) * exp (v * x))) :
    deriv (fun x ↦ ns * ((-sr) / v + (1 + sr / v) * exp (v * x))) x - v * prof = sr * ns := by
  subst eprof
  have hder : HasDerivAt (fun x ↦ ns * ((-sr) / v + (1 + sr / v) * exp (v * x))) _ x :=
    ((((hasDerivAt_id' _).const_mul v).exp.const_mul (1 + sr / v)).const_add ((-sr) / v)).const_mul ns
  rw [hder.deriv]
  field_simp
  ring

/-- At the surface, x = 0, the electron profile takes the value ns. -/
theorem electron_profile_at_surface (v sr ns : ℝ) (hv : 0 < v) (hsr : 0 < sr) (hns : 0 < ns) :
    ns * ((-sr) / v + (1 + sr / v) * exp (v * 0)) = ns := by
  simp
  ring

/-- For a current proportional to exp(−Epot/vt), the reciprocal of the derivative of its decadic logarithm with respect to Epot is −vt · ln 10. This is the Tafel slope, the change of potential per decade of current. -/
theorem tafel_slope_eq_neg_thermal_voltage_mul_log_ten (vt Epot : ℝ) (hvt : 0 < vt) (hEpot : 0 < Epot)
    (hne : deriv (fun Epot ↦ log (exp ((-Epot) / vt)) / log 10) Epot ≠ 0) (hne1 : log 10 ≠ 0) :
    1 / deriv (fun Epot ↦ log (exp ((-Epot) / vt)) / log 10) Epot = (-vt) * log 10 := by
  have hder : HasDerivAt (fun Epot ↦ log (exp ((-Epot) / vt)) / log 10) _ Epot :=
    (((hasDerivAt_id' _).fun_neg.div_const vt).exp.log (by positivity)).div_const (log 10)
  rw [hder.deriv]
  field_simp

end ElectronSupplyAndTafelSlopeFor
